import Mathlib

/-!
# Scaling dimensions of the two-dimensional Potts model from its height representation

The two-dimensional q-state Potts model with vacancies (0<q≤4) is mapped to a height h with assumed action (g/4π)∫(∇h)²d²r and stiffness g>0. Here p is the background charge, with √q=2cos(πp/2); a is the charge of the operator exp(iah); r is a distance in the plane. Assuming conformal invariance, a charge P at a cylinder's end has scaling dimension (P²−p²)/(2g). The fixed point is assumed symmetric under exchanging clusters and the gaps between them, with a marginal (dimension 2) periodic term exp(−4ih), so p=2−g/2. The magnetic dimension belongs to end charge 1. Charge neutrality allows self-correlations for a=2k with k=1,2,…; in the theorems k is any positive real. The thermal and dilution operators are assumed to be the lowest of these that are odd (k=1) and even (k=2) under the exchange, respectively. A dimension x corresponds to the renormalisation eigenvalue 2−x.
-/

open Real

namespace ScalingDimensionsOfTheTwoDimensional

/-- The dimension ((p+a)² − p²)/(2g) of a charge a added to the background charge p equals a(a+2p)/(2g). -/
theorem dimension_of_charge_added_to_background (g p a : ℝ) (hg : 0 < g) :
    ((p + a) ^ 2 - p ^ 2) / (2 * g) = a * (a + 2 * p) / (2 * g) := by
  ring

/-- For background charge p = 2 − g/2, the dimension a(a+2p)/(2g) at charge a = −4 equals the marginal value 2. -/
theorem charge_minus_four_is_marginal (g : ℝ) (hg : 0 < g) :
    (-4) * ((-4) + 2 * (2 - g / 2)) / (2 * g) = 2 := by
  field_simp
  ring

/-- For background charge p = 2 − g/2, the magnetic dimension (1 − p²)/(2g) equals (6−g)(g−2)/(8g). -/
theorem magnetic_dimension_in_terms_of_stiffness (g : ℝ) (hg : 0 < g) :
    (1 - (2 - g / 2) ^ 2) / (2 * g) = (6 - g) * (g - 2) / (8 * g) := by
  ring

/-- For background charge p = 2 − g/2, the dimension a(a+2p)/(2g) at charge a = 2k equals k(2k+4−g)/g. -/
theorem dimension_of_charge_two_k (g k : ℝ) (hg : 0 < g) (hk : 0 < k) :
    2 * k * (2 * k + 2 * (2 - g / 2)) / (2 * g) = k * (2 * k + 4 - g) / g := by
  ring

/-- The dimension of charge 2(k+1) minus the dimension of charge 2k equals (4k+6−g)/g. -/
theorem difference_of_successive_dimensions (g k : ℝ) (hg : 0 < g) (hk : 0 < k) :
    (k + 1) * (2 * k + 6 - g) / g - k * (2 * k + 4 - g) / g = (4 * k + 6 - g) / g := by
  ring

/-- At k = 1, the thermal operator, the dimension k(2k+4−g)/g equals (6−g)/g. -/
theorem thermal_dimension_in_terms_of_stiffness (g : ℝ) (hg : 0 < g) :
    1 * (2 * 1 + 4 - g) / g = (6 - g) / g := by
  ring

/-- At k = 2, the dilution operator, the dimension k(2k+4−g)/g equals 16/g − 2. -/
theorem dilution_dimension_in_terms_of_stiffness (g : ℝ) (hg : 0 < g) :
    2 * (2 * 2 + 4 - g) / g = 16 / g - 2 := by
  field_simp
  ring

/-- For the height covariance G(r) = −(ln r)/g, the flux of −(g/2π)∇G through a circle of any radius r > 0 about the origin, −(g/2π)·2πr·G′(r), equals 1. -/
theorem logarithmic_covariance_has_unit_flux (g r : ℝ) (hg : 0 < g) (hr : 0 < r) :
    (-(g / (2 * π))) * 2 * π * r * deriv (fun r ↦ (-log r) / g) r = 1 := by
  have hder : HasDerivAt (fun r ↦ (-log r) / g) _ r :=
    ((hasDerivAt_id' _).log (by positivity)).fun_neg.div_const g
  rw [hder.deriv]
  field_simp

/-- The powers of distance in the thermal correlation are 4/g from the pair of charges +2, −8/g from each of their two pairings with a charge −4, and 2 from integrating over that charge's position. They add up to −2(6−g)/g, minus twice the thermal dimension. -/
theorem thermal_correlation_powers_sum_to_minus_twice_dimension (g : ℝ) (hg : 0 < g) :
    2 * 2 / g + 2 * (2 * (-4)) / g + 2 = (-2) * (6 - g) / g := by
  field_simp
  ring

/-- The thermal eigenvalue, 2 minus the thermal dimension (6−g)/g, equals 3(g−2)/g. -/
theorem thermal_eigenvalue_in_terms_of_stiffness (g : ℝ) (hg : 0 < g) :
    2 - (6 - g) / g = 3 * (g - 2) / g := by
  field_simp
  ring

/-- The dilution eigenvalue, 2 minus the dilution dimension 16/g − 2, equals 4(g−4)/g. -/
theorem dilution_eigenvalue_in_terms_of_stiffness (g : ℝ) (hg : 0 < g) :
    2 - (16 / g - 2) = 4 * (g - 4) / g := by
  field_simp
  ring

/-- The eigenvalue of the operator of charge 6, which is 2 minus the dimension k(2k+4−g)/g at k = 3, equals −5(6−g)/g. -/
theorem charge_six_eigenvalue_in_terms_of_stiffness (g : ℝ) (hg : 0 < g) :
    2 - 3 * (2 * 3 + 4 - g) / g = (-5) * (6 - g) / g := by
  field_simp
  ring

end ScalingDimensionsOfTheTwoDimensional
